import Mathlib

/-!
# Superexchange along a cation–oxygen–cation bond and its dependence on U and Δ

In a monoxide such as NiO, holes hop virtually along straight cation–oxygen–cation bonds. For one orbital channel, q = t² is the squared hopping amplitude. The positive excitation energies are dd = Δ (moving a hole from a cation to oxygen), uu = U (moving it to the other cation) and 2·dd + pp (one hole from each cation on oxygen), with pp = Uₚ > 0 the repulsion on oxygen. Etr and Esi are the two-hole triplet and singlet energies; their expansions through order t⁴, for small hopping, are taken as premises. The mean-field Néel temperature T_N for type-II order is taken to be proportional to (1/U + 2/(2Δ + Uₚ))/Δ², with a factor independent of U and Δ, so both have the same logarithmic derivatives. The symbol wfun is the share w = (1/U)/(1/U + 2/(2Δ + Uₚ)) of the 1/U term.
-/

open Real

namespace SuperexchangeAlongACationOxygenCation

/-- Given the triplet and singlet energies through fourth order in the hopping, their difference, the exchange constant of one channel, is (4t⁴/Δ²)(1/U + 2/(2Δ + Uₚ)). -/
theorem triplet_singlet_splitting_fourth_order (q dd uu pp Etr Esi : ℝ) (hq : 0 < q) (hdd : 0 < dd) (huu : 0 < uu) (hpp : 0 < pp)
    (eEtr : Etr = (-2) * q / dd + 4 * q ^ 2 / dd ^ 3)
    (eEsi : Esi = Etr - 2 * q / dd ^ 2 * (2 * q / uu + 4 * q / (2 * dd + pp))) :
    Etr - Esi = 4 * q ^ 2 / dd ^ 2 * (1 / uu + 2 / (2 * dd + pp)) := by
  subst eEsi eEtr
  ring

/-- At fixed Δ and Uₚ, the logarithmic derivative with respect to ln U of the factor (1/U + 2/(2Δ + Uₚ))/Δ² in the mean-field Néel temperature equals −w. -/
theorem neel_factor_log_derivative_in_repulsion (dd uu pp wfun : ℝ) (hdd : 0 < dd) (huu : 0 < uu) (hpp : 0 < pp)
    (ewfun : wfun = 1 / uu / (1 / uu + 2 / (2 * dd + pp))) :
    uu * deriv (fun uu ↦ log ((1 / uu + 2 / (2 * dd + pp)) / dd ^ 2)) uu = -wfun := by
  subst ewfun
  have hder : HasDerivAt (fun uu ↦ log ((1 / uu + 2 / (2 * dd + pp)) / dd ^ 2)) _ uu :=
    ((((hasDerivAt_const _ 1).fun_div (hasDerivAt_id' _) (by positivity)).add_const (2 / (2 * dd + pp))).div_const (dd ^ 2)).log (by positivity)
  rw [hder.deriv]
  field_simp
  ring

/-- At fixed U and Uₚ, the logarithmic derivative with respect to ln Δ of the factor (1/U + 2/(2Δ + Uₚ))/Δ² in the mean-field Néel temperature equals −2 − (1 − w)·2Δ/(2Δ + Uₚ). -/
theorem neel_factor_log_derivative_in_charge_transfer_energy (dd uu pp wfun : ℝ) (hdd : 0 < dd) (huu : 0 < uu) (hpp : 0 < pp)
    (ewfun : wfun = 1 / uu / (1 / uu + 2 / (2 * dd + pp))) :
    dd * deriv (fun dd ↦ log ((1 / uu + 2 / (2 * dd + pp)) / dd ^ 2)) dd = (-2) - (1 - wfun) * 2 * dd / (2 * dd + pp) := by
  subst ewfun
  have hder : HasDerivAt (fun dd ↦ log ((1 / uu + 2 / (2 * dd + pp)) / dd ^ 2)) _ dd :=
    ((((hasDerivAt_const _ 2).fun_div (((hasDerivAt_id' _).const_mul 2).add_const pp) (by positivity)).const_add (1 / uu)).fun_div ((hasDerivAt_id' _).fun_pow 2) (by positivity)).log (by positivity)
  rw [hder.deriv]
  field_simp
  ring

end SuperexchangeAlongACationOxygenCation
